import Mathlib

/-!
# Peak widths and the largest resolvable photon number in a silicon photomultiplier

Each detected photon fires a different cell of a silicon photomultiplier once, without dark counts, cross-talk or afterpulses. G is the mean charge of one cell, hence the peak spacing in the charge spectrum; s1 is the standard deviation of one cell's charge, and s0 that of the independent electronic noise. With correlation coefficient ρ between any two different cells, the peak for k fired cells has variance s0² + k·s1² + k(k − 1)·ρ·s1². Independent cells have ρ = 0. Wrongly giving them all one common deviation yields s0² + k²·s1² instead. A peak counts as resolved while G exceeds cs times its standard deviation, cs being a chosen positive factor. na and nb are the sizes of two groups of fired cells, and Ns is the number of cells in the array. Counts are treated as real numbers.
-/

open Real

namespace PeakWidthsAndTheLargestResolvable

/-- If k cells contributed k²·s1² to the variance, the contribution of na + nb cells counted together would exceed the sum of the two groups' separate contributions by 2·na·nb·s1². -/
theorem quadratic_cell_variance_excess_over_additivity (s1 na nb : ℝ) (hs1 : 0 < s1) (hna : 0 < na) (hnb : 0 < nb) :
    (na + nb) ^ 2 * s1 ^ 2 - na ^ 2 * s1 ^ 2 - nb ^ 2 * s1 ^ 2 = 2 * na * nb * s1 ^ 2 := by
  ring

/-- For fully correlated cells, ρ = 1, the variance expression for peak k equals s0² + k²·s1². -/
theorem full_correlation_gives_quadratic_variance (s0 s1 k : ℝ) (hs0 : 0 < s0) (hs1 : 0 < s1) (hk : 0 < k) :
    s0 ^ 2 + k * s1 ^ 2 + k * (k - 1) * 1 * s1 ^ 2 = s0 ^ 2 + k ^ 2 * s1 ^ 2 := by
  ring

/-- At k = ((G/cs)² − s0²)/s1², the variance s0² + k·s1² for independent cells equals the resolution limit (G/cs)². -/
theorem independent_cell_variance_meets_resolution_limit (s0 s1 G cs : ℝ) (hs0 : 0 < s0) (hs1 : 0 < s1) (hG : 0 < G) (hcs : 0 < cs) :
    s0 ^ 2 + ((G / cs) ^ 2 - s0 ^ 2) / s1 ^ 2 * s1 ^ 2 = (G / cs) ^ 2 := by
  field_simp
  ring

/-- With ρ = −1/(Ns − 1), the expression Ns·s1² + Ns(Ns − 1)·ρ·s1² for the variance of the summed charge deviations of all Ns cells is zero. -/
theorem whole_array_variance_vanishes_at_finite_array_correlation (s1 Ns : ℝ) (hs1 : 0 < s1) (hNs : 0 < Ns) (hne : Ns - 1 ≠ 0) :
    Ns * s1 ^ 2 + Ns * (Ns - 1) * ((-1) / (Ns - 1)) * s1 ^ 2 = 0 := by
  field_simp
  ring

/-- With ρ = −1/(Ns − 1), the cells' contribution to the variance of peak k equals the independent-cell value k·s1² multiplied by (Ns − k)/(Ns − 1). -/
theorem finite_array_correlation_rescales_cell_variance (s1 k Ns : ℝ) (hs1 : 0 < s1) (hk : 0 < k) (hNs : 0 < Ns) (hne : Ns - 1 ≠ 0) :
    k * s1 ^ 2 + k * (k - 1) * ((-1) / (Ns - 1)) * s1 ^ 2 = k * s1 ^ 2 * (Ns - k) / (Ns - 1) := by
  field_simp
  ring

end PeakWidthsAndTheLargestResolvable
